import Mathlib

/-!
# Barrier height and power loss of a Schottky rectifier

A Schottky diode on n-type semiconductor conducts the forward current density j for the fraction d of each period and blocks the reverse voltage v for the rest. Current flows by thermionic emission at fixed temperature T. The barrier height p is a voltage, w = kT/q is the thermal voltage, and A is the Richardson constant times T², so the saturation current density is A·exp(−p/w). In blocking, the field lowers the barrier by s, or by s + g·p if the lowering varies with the barrier at the rate g; in forward conduction there is no lowering. n is the ideality factor. The loss is the average junction conduction loss plus leakage loss per unit area, without series resistance. ustar is the ratio of saturation to forward current density at minimum loss for n = 1 and constant lowering, and b = d·w·exp(−s/w)/((1 − d)·v).
-/

open Real

namespace BarrierHeightAndPowerLossOf

/-- For a forward current far above saturation, unit ideality and constant barrier lowering, the derivative of the loss with respect to the barrier height is d·j minus the average leakage loss divided by the thermal voltage. -/
theorem deriv_loss_barrier_height (d j v w A s p : ℝ) (hd : 0 < d) (hj : 0 < j) (hv : 0 < v) (hw : 0 < w) (hA : 0 < A)
    (hs : 0 < s) (hp : 0 < p) :
    deriv (fun p ↦ d * j * (p + w * log (j / A)) + (1 - d) * v * A * exp ((-(p - s)) / w)) p = d * j - (1 - d) * v * A * exp ((-(p - s)) / w) / w := by
  have hder : HasDerivAt (fun p ↦ d * j * (p + w * log (j / A)) + (1 - d) * v * A * exp ((-(p - s)) / w)) _ p :=
    (((hasDerivAt_id' _).add_const (w * log (j / A))).const_mul (d * j)).fun_add ((((hasDerivAt_id' _).sub_const s).fun_neg.div_const w).exp.const_mul ((1 - d) * v * A))
  rw [hder.deriv]
  ring

/-- Under the full thermionic forward law with unit ideality, the derivative of the junction voltage with respect to the barrier height at fixed forward current is the forward current density divided by the sum of the forward and saturation current densities. -/
theorem deriv_junction_voltage_full_forward_law (j w A p : ℝ) (hj : 0 < j) (hw : 0 < w) (hA : 0 < A) (hp : 0 < p) :
    deriv (fun p ↦ w * log (1 + j / (A * exp ((-p) / w)))) p = j / (j + A * exp ((-p) / w)) := by
  have hder : HasDerivAt (fun p ↦ w * log (1 + j / (A * exp ((-p) / w)))) _ p :=
    ((((hasDerivAt_const _ j).fun_div (((hasDerivAt_id' _).fun_neg.div_const w).exp.const_mul A) (by positivity)).const_add 1).log (by positivity)).const_mul w
  rw [hder.deriv]
  field_simp
  ring

/-- The current ratio ustar = (√(1 + 4b) − 1)/2 satisfies the balance equation ustar·(1 + ustar) = b. -/
theorem current_ratio_solves_loss_balance (b ustar : ℝ) (hb : 0 < b) (eustar : ustar = (√(1 + 4 * b) - 1) / 2) :
    ustar * (1 + ustar) = b := by
  subst eustar
  grind

/-- For a forward current far above saturation, with ideality factor n and barrier lowering s + g·p, the derivative of the loss with respect to the barrier height is n·d·j minus (1 − g) times the average leakage loss divided by the thermal voltage. -/
theorem deriv_loss_with_ideality_and_variable_lowering (d g j v w A s p n : ℝ) (hd : 0 < d) (hg : 0 < g) (hj : 0 < j) (hv : 0 < v) (hw : 0 < w)
    (hA : 0 < A) (hs : 0 < s) (hp : 0 < p) (hn : 0 < n) :
    deriv (fun p ↦ d * j * n * (p + w * log (j / A)) + (1 - d) * v * A * exp ((-(p - s - g * p)) / w)) p = n * d * j - (1 - g) * (1 - d) * v * A * exp ((-(p - s - g * p)) / w) / w := by
  have hder : HasDerivAt (fun p ↦ d * j * n * (p + w * log (j / A)) + (1 - d) * v * A * exp ((-(p - s - g * p)) / w)) _ p :=
    (((hasDerivAt_id' _).add_const (w * log (j / A))).const_mul (d * j * n)).fun_add (((((hasDerivAt_id' _).sub_const s).fun_sub ((hasDerivAt_id' _).const_mul g)).fun_neg.div_const w).exp.const_mul ((1 - d) * v * A))
  rw [hder.deriv]
  ring

end BarrierHeightAndPowerLossOf
